import Mathlib

/-!
# Phonon transmission at a monolayer–bilayer MoS₂ step

A phonon wave in a MoS₂ monolayer meets, at normal incidence, a straight step to a bilayer. Each layer is a chain of rigid units joined by springs, with the same spring constants on both sides. One layer runs through the step; the other starts there with a free edge. The bilayer carries a mode S, in which both layers move in phase, and a mode A, in which they move in opposite phase.

The symbols lx and mx stand for the Bloch factors, by which the wave amplitude is multiplied from one cell to the next: lx for the monolayer mode and S, mx for A. For propagating modes they are the complex phases e^(iθ) and e^(iφ); the theorem takes them as positive real numbers. The symbol zz is the ratio tan(θ/2)/tan(φ/2), where all three modes propagate.
-/

open Real

namespace PhononTransmissionAtAMonolayerBilayer

/-- For positive real Bloch factors lx and mx with (1 + lx)(1 − mx) ≠ 0, the wave-matching fraction (1 − lx·mx)/((1 + lx)(1 − mx)) equals half the sum of 1 and the ratio (1 − lx)(1 + mx)/((1 + lx)(1 − mx)). -/
theorem matching_fraction_eq_half_one_add_ratio (lx mx : ℝ) (hlx : 0 < lx) (hmx : 0 < mx) (hne : (1 + lx) * (1 - mx) ≠ 0) :
    (1 - lx * mx) / ((1 + lx) * (1 - mx)) = (1 + (1 - lx) * (1 + mx) / ((1 + lx) * (1 - mx))) / 2 := by
  grind

/-- For positive zz, the expression 8(1 + zz)/(3 + zz)² for the total transmission into S and A equals 1 − (zz − 1)²/(zz + 3)². -/
theorem transmission_eq_one_sub_square_ratio (zz : ℝ) (hzz : 0 < zz) :
    8 * (1 + zz) / (3 + zz) ^ 2 = 1 - (zz - 1) ^ 2 / (zz + 3) ^ 2 := by
  field_simp
  ring

end PhononTransmissionAtAMonolayerBilayer
